import Mathlib

/-!
# Full-well charge of a photogate: slope with gate voltage and depletion charge with Boltzmann holes

A one-dimensional photogate consists of a gate, a charge-free oxide and a uniformly doped p-type substrate. Electrons are stored in a sheet at the interface and overflow when the surface potential falls to a fixed barrier potential. Co is the oxide capacitance per area, Vv the gate voltage minus the flat-band voltage, es the substrate's absolute permittivity, rho0 the elementary charge times the acceptor density, and vt the thermal voltage. The surface potential p is measured from the neutral bulk; in the first theorem it equals the barrier potential. All are positive.

Two expressions are taken as given. In the depletion approximation, the full-well charge per area is Co·(Vv − p) − √(2·es·rho0·p). With Boltzmann-distributed holes, the substrate's charge density at potential p is −rho0·(1 − exp(−p/vt)), and the squared depletion charge per area is 2·es·rho0·(p − vt·(1 − exp(−p/vt))).
-/

open Real

namespace FullWellChargeOfAPhotogate

/-- At fixed barrier potential p, the derivative of the full-well charge per area with respect to Vv, the gate voltage above flat band, equals the oxide capacitance per area Co. -/
theorem full_well_charge_slope_eq_oxide_capacitance (es rho0 Co Vv p : ℝ) (hes : 0 < es) (hrho0 : 0 < rho0) (hCo : 0 < Co) (hVv : 0 < Vv)
    (hp : 0 < p) :
    deriv (fun Vv ↦ Co * (Vv - p) - √(2 * es * rho0 * p)) Vv = Co := by
  have hder : HasDerivAt (fun Vv ↦ Co * (Vv - p) - √(2 * es * rho0 * p)) _ Vv :=
    (((hasDerivAt_id' _).sub_const p).const_mul Co).sub_const (√(2 * es * rho0 * p))
  rw [hder.deriv]
  ring

/-- For Boltzmann-distributed holes, the derivative of the squared depletion charge per area with respect to the surface potential p, divided by 2·es, equals rho0·(1 − exp(−p/vt)). This is minus the charge density of acceptors and holes at that potential. -/
theorem squared_depletion_charge_slope_gives_boltzmann_density (es rho0 p vt : ℝ) (hes : 0 < es) (hrho0 : 0 < rho0) (hp : 0 < p) (hvt : 0 < vt) :
    deriv (fun p ↦ 2 * es * rho0 * (p - vt * (1 - exp ((-p) / vt)))) p / (2 * es) = rho0 * (1 - exp ((-p) / vt)) := by
  have hder : HasDerivAt (fun p ↦ 2 * es * rho0 * (p - vt * (1 - exp ((-p) / vt)))) _ p :=
    ((hasDerivAt_id' _).fun_sub ((((hasDerivAt_id' _).fun_neg.div_const vt).exp.const_sub 1).const_mul vt)).const_mul (2 * es * rho0)
  rw [hder.deriv]
  field_simp

end FullWellChargeOfAPhotogate
